import Mathlib

/-!
# Anisotropy from an induced moment: the same-neighbour term and the m² law

A nonmagnetic host site is polarised by n equivalent magnetic neighbours, treated as uncorrelated classical unit spins. Its anisotropy energy is −k times the square of the neighbours' average z component, with k > 0 independent of temperature. Each spin has mean-field weight exp(xu), where u is its projection on the magnetisation direction and x is the exchange energy divided by the thermal energy.

The reduced magnetisation is m = ⟨u⟩ = coth x − 1/x, and q = (3⟨u²⟩ − 1)/2 = 1 − 3m/x. At low temperature (x ≫ 1), 1/x ≈ 1 − m. To first order in k, the anisotropy per host site K obeys K/k = (1 − 1/n)m² + q/n, where distinct neighbours supply the first term and same-neighbour products the second. Wrongly omitting the second term and rescaling to the correct zero-temperature value gives m² instead. The theorems are algebraic steps using these expressions.
-/

open Real

namespace AnisotropyFromAnInducedMomentThe

/-- For positive reduced magnetisation m, the expression 1 − 3m(1 − m), which is the low-temperature approximation to q, equals m³ + (1 − m)³. -/
theorem low_temperature_q_eq_sum_of_cubes (m : ℝ) (hm : 0 < m) :
    1 - 3 * m * (1 - m) = m ^ 3 + (1 - m) ^ 3 := by
  ring

/-- For positive n and m, the rescaled law m² minus the model's reduced anisotropy (1 − 1/n)m² + q/n equals (m² − q)/n. -/
theorem rescaled_square_law_minus_anisotropy_eq (n q m : ℝ) (hn : 0 < n) (hm : 0 < m) :
    m ^ 2 - ((1 - 1 / n) * m ^ 2 + q / n) = (m ^ 2 - q) / n := by
  ring

end AnisotropyFromAnInducedMomentThe
